import Mathlib

/-!
# Composition factors in the chemical potential from a silicide liquidus

A metal silicide of fixed composition melts congruently at fixed pressure. The mole fraction of silicon is x in the liquid and p in the compound.

The free energy of melting the compound into a large amount of liquid contains the chemical potentials of metal and silicon in the liquid, weighted by 1 − p and p. At constant temperature, the Gibbs–Duhem relation makes the x-derivative of the silicon potential equal to −(1 − x)/x times that of the metal potential.

With a constant entropy of fusion ΔS, the x-derivative of the metal potential is −ΔS · x/(x − p) times the x-derivative of θ, the depth of the liquidus below its peak. Integrating this by parts requires the derivative of x/(x − p).
-/

open Real

namespace CompositionFactorsInTheChemicalPotential

/-- The factor 1 − p − p(1 − x)/x, which multiplies the x-derivative of the metal's chemical potential in that of the free energy of melting, equals (x − p)/x. -/
theorem metal_potential_coefficient_after_gibbs_duhem (x p : ℝ) (hx : 0 < x) (hp : 0 < p) :
    1 - p - p * (1 - x) / x = (x - p) / x := by
  field_simp
  ring

/-- At a liquid composition different from that of the compound, the derivative of x/(x − p) with respect to the silicon mole fraction x is −p/(x − p)². -/
theorem deriv_liquidus_weight_wrt_silicon_fraction (x p : ℝ) (hx : 0 < x) (hp : 0 < p) (hne : x - p ≠ 0) (hne1 : (x - p) ^ 2 ≠ 0) :
    deriv (fun x ↦ x / (x - p)) x = (-p) / (x - p) ^ 2 := by
  have hder : HasDerivAt (fun x ↦ x / (x - p)) _ x :=
    (hasDerivAt_id' _).fun_div ((hasDerivAt_id' _).sub_const p) hne
  rw [hder.deriv]
  ring

end CompositionFactorsInTheChemicalPotential
